import Mathlib

/-!
# Band offsets and strain in an InGaN/GaN well

An InₓGa₁₋ₓN well with indium fraction X lies between thick, unstrained GaN barriers with flat bands. G0 is the GaN gap. Relative to GaN, the strain-free conduction edge of the alloy lies at −Cs·X − Bc·X(1−X) and its valence edge at Vs·X + Bv·X(1−X). Thus Cs and Vs are the strain-free conduction and valence offsets at X = 1, and Bc and Bv are the bowing parameters of the two offsets. Coherent growth along the c axis strains the well equally in both in-plane directions, by et, and by ez along c. K11, K12, K13 and K33 are its elastic constants. To first order, strain shifts the conduction edge by Sc·X and the valence edge by Sv·X, upward when positive.
-/

open Real

namespace BandOffsetsAndStrainInAn

/-- The strain-free alloy gap, taken as the difference of the two band edges, has the bowing parameter Bv + Bc. Its linear term is −(Cs + Vs)·X. -/
theorem alloy_gap_bowing_eq_sum_of_edge_bowings (X Bv Bc Vs Cs G0 : ℝ) (hX : 0 < X) (hBv : 0 < Bv) (hBc : 0 < Bc) (hVs : 0 < Vs)
    (hCs : 0 < Cs) (hG0 : 0 < G0) :
    G0 - Cs * X - Bc * X * (1 - X) - (Vs * X + Bv * X * (1 - X)) = G0 - (Cs + Vs) * X - (Bv + Bc) * X * (1 - X) := by
  ring

/-- At fixed in-plane strain et, the derivative of the elastic energy density with respect to ez is zero at ez = −2·K13·et/K33. -/
theorem elastic_energy_stationary_at_axial_strain (K11 K12 K13 K33 et : ℝ) (hK11 : 0 < K11) (hK12 : 0 < K12) (hK13 : 0 < K13)
    (hK33 : 0 < K33) :
    deriv (fun ez ↦ (K11 + K12) * et ^ 2 + 2 * K13 * et * ez + K33 * ez ^ 2 / 2) ((-2) * K13 * et / K33) = 0 := by
  have hder : HasDerivAt (fun ez ↦ (K11 + K12) * et ^ 2 + 2 * K13 * et * ez + K33 * ez ^ 2 / 2) _ ((-2) * K13 * et / K33) :=
    (((hasDerivAt_id' _).const_mul (2 * K13 * et)).const_add ((K11 + K12) * et ^ 2)).fun_add ((((hasDerivAt_id' _).fun_pow 2).const_mul K33).div_const 2)
  rw [hder.deriv]
  grind

/-- For X ≠ 1, the bowing term of the conduction edge plus the strain shift Sc·X equals a bowing term with the parameter Bc − Sc/(1−X). -/
theorem conduction_strain_shift_as_apparent_bowing (X Bc Sc : ℝ) (hX : 0 < X) (hBc : 0 < Bc) (hSc : 0 < Sc) (hne : 1 - X ≠ 0) :
    (-Bc) * X * (1 - X) + Sc * X = (-(Bc - Sc / (1 - X))) * X * (1 - X) := by
  field_simp
  ring

/-- For X ≠ 1, the bowing term of the valence edge plus the strain shift Sv·X equals a bowing term with the parameter Bv + Sv/(1−X). -/
theorem valence_strain_shift_as_apparent_bowing (X Bv Sv : ℝ) (hX : 0 < X) (hBv : 0 < Bv) (hSv : 0 < Sv) (hne : 1 - X ≠ 0) :
    Bv * X * (1 - X) + Sv * X = (Bv + Sv / (1 - X)) * X * (1 - X) := by
  field_simp

/-- The strained conduction offset divided by the indium fraction X equals Cs − Sc + Bc·(1−X). -/
theorem strained_conduction_offset_per_indium_fraction (X Bc Cs Sc : ℝ) (hX : 0 < X) (hBc : 0 < Bc) (hCs : 0 < Cs) (hSc : 0 < Sc) :
    (Cs * X + Bc * X * (1 - X) - Sc * X) / X = Cs - Sc + Bc * (1 - X) := by
  field_simp
  ring

end BandOffsetsAndStrainInAn
